import Mathlib

/-!
# Overlay error from unequal pad sensitivities in a two-bias grating target

An overlay target has two pads, each with a lower and an upper grating of pitch P. Both gratings are symmetric and symmetrically illuminated, and contribute real amplitudes a (lower) and b (upper) to each first diffraction order. B is the phase of the upper contribution relative to the lower one at zero shift, and x is the shift of the upper grating relative to the lower. The asymmetry is the intensity of order +1 minus that of order −1.

The pads carry programmed shifts +d and −d on top of the true overlay y. Their signals are taken as linear in the total shift, with sensitivities K₊ at +d and K₋ at −d, and q = (K₊ − K₋)/(K₊ + K₋). The two-bias estimate of the overlay, d times the sum of the pad signals over their difference, assumes equal sensitivities.
-/

open Real

namespace OverlayErrorFromUnequalPadSensitivities

/-- The derivative of the asymmetry 4ab·sin B·sin(2πx/P) with respect to the shift x, taken at x = 0, is 8πab·sin B/P. -/
theorem deriv_asymmetry_at_zero_shift (a b B P : ℝ) (ha : 0 < a) (hb : 0 < b) (hB : 0 < B) (hP : 0 < P) :
    deriv (fun x ↦ 4 * a * b * sin B * sin (2 * π * x / P)) 0 = 8 * π * a * b * sin B / P := by
  have hder : HasDerivAt (fun x ↦ 4 * a * b * sin B * sin (2 * π * x / P)) _ 0 :=
    (((hasDerivAt_id' _).const_mul (2 * π)).div_const P).sin.const_mul (4 * a * b * sin B)
  rw [hder.deriv]
  simp
  ring

/-- For pad signals (1 + q)(y + d) and (1 − q)(y − d), in units of the mean sensitivity, the two-bias estimate of the overlay equals d(y + qd)/(d + qy). -/
theorem two_bias_estimate_with_unequal_sensitivities (d y q : ℝ) (hd : 0 < d) (hy : 0 < y) (hq : 0 < q)
    (hne : (1 + q) * (y + d) - (1 - q) * (y - d) ≠ 0) :
    d * ((1 + q) * (y + d) + (1 - q) * (y - d)) / ((1 + q) * (y + d) - (1 - q) * (y - d)) = d * (y + q * d) / (d + q * y) := by
  field_simp
  ring

/-- The estimated overlay d(y + qd)/(d + qy) minus the true overlay y is q(d² − y²)/(d + qy). -/
theorem overlay_error_eq (d y q : ℝ) (hd : 0 < d) (hy : 0 < y) (hq : 0 < q) :
    d * (y + q * d) / (d + q * y) - y = q * (d ^ 2 - y ^ 2) / (d + q * y) := by
  field_simp
  ring

/-- Halving d at fixed overlay y multiplies (d² − y²)/d, the factor of q in the first-order overlay error, by 1/2 − 3y²/(2(d² − y²)). -/
theorem first_order_error_factor_ratio_of_halved_bias (d y : ℝ) (hd : 0 < d) (hy : 0 < y) (hne : (d ^ 2 - y ^ 2) / d ≠ 0)
    (hne1 : 2 * (d ^ 2 - y ^ 2) ≠ 0) :
    ((d / 2) ^ 2 - y ^ 2) / (d / 2) / ((d ^ 2 - y ^ 2) / d) = 1 / 2 - 3 * y ^ 2 / (2 * (d ^ 2 - y ^ 2)) := by
  grind

end OverlayErrorFromUnequalPadSensitivities
